import Mathlib

/-!
# Canting and reduced energy of two antiparallel-coupled magnetic layers in a field

Two identical, uniformly magnetised layers, each of moment m, are coupled antiparallel and share an in-plane easy axis. An in-plane field of strength H acts at angle phi to this axis. HK is the anisotropy field of each layer, and HJ is the coupling field, which would make the layers parallel if there were no anisotropy. The layers' moments point at angles η − δ and η + δ − π to the easy axis: eta is η, the direction of the antiparallel axis, and δ is the canting. sstar is the value of sin δ that minimises the energy at given eta when HJ > HK, and Wr is the energy at this canting, divided by μ₀m. x is H/√(HK·HJ), and kap is HK/HJ. w1 is the coefficient of the first-order term in kap of the energy (Wr + HJ/2)/HK at phi = π/4.
-/

open Real

namespace CantingAndReducedEnergyOfTwo

/-- At the canting sstar, the energy of the two layers divided by μ₀m equals Wr, an expression in the axis angle eta and the fields alone. -/
theorem energy_at_canting_sstar (eta phi H HJ HK Wr sstar : ℝ) (hH : 0 < H) (hHJ : 0 < HJ) (hHK : 0 < HK)
    (hne : HJ + HK * cos (2 * eta) ≠ 0)
    (eWr : Wr = (-HJ) / 2 + HK * (sin eta) ^ 2 - H ^ 2 * (sin (eta - phi)) ^ 2 / (HJ + HK * cos (2 * eta)))
    (esstar : sstar = H * sin (eta - phi) / (HJ + HK * cos (2 * eta))) :
    (-HJ) / 2 + HK * (sin eta) ^ 2 + (HJ + HK * cos (2 * eta)) * sstar ^ 2 - 2 * H * sstar * sin (eta - phi) = Wr := by
  subst esstar eWr
  field_simp
  ring

/-- Measured from −HJ/2 and divided by HK, the energy with the canting eliminated depends on the three fields only through the ratios x and HK/HJ. -/
theorem reduced_energy_in_field_ratios (eta phi HJ HK x : ℝ) (hHJ : 0 < HJ) (hHK : 0 < HK) (hx : 0 < x)
    (hne : HJ + HK * cos (2 * eta) ≠ 0) (hne1 : 1 + HK / HJ * cos (2 * eta) ≠ 0) :
    ((-HJ) / 2 + HK * (sin eta) ^ 2 - (x * √(HK * HJ)) ^ 2 * (sin (eta - phi)) ^ 2 / (HJ + HK * cos (2 * eta)) + HJ / 2) / HK = (sin eta) ^ 2 - x ^ 2 * (sin (eta - phi)) ^ 2 / (1 + HK / HJ * cos (2 * eta)) := by
  field_simp
  rw [Real.sq_sqrt (by positivity)]
  ring

/-- For a field at π/4 to the easy axis, the derivative of the reduced energy with respect to kap at kap = 0, with eta and x fixed, is w1 = x² sin²(eta − π/4) cos(2 eta). -/
theorem deriv_reduced_energy_at_zero_field_ratio (eta x w1 : ℝ) (hx : 0 < x) (hne : 1 + 0 * cos (2 * eta) ≠ 0)
    (ew1 : w1 = x ^ 2 * (sin (eta - π / 4)) ^ 2 * cos (2 * eta)) :
    deriv (fun kap ↦ (sin eta) ^ 2 - x ^ 2 * (sin (eta - π / 4)) ^ 2 / (1 + kap * cos (2 * eta))) 0 = w1 := by
  subst ew1
  have hder : HasDerivAt (fun kap ↦ (sin eta) ^ 2 - x ^ 2 * (sin (eta - π / 4)) ^ 2 / (1 + kap * cos (2 * eta))) _ 0 :=
    ((hasDerivAt_const _ (x ^ 2 * (sin (eta - π / 4)) ^ 2)).fun_div (((hasDerivAt_id' _).mul_const (cos (2 * eta))).const_add 1) (by positivity)).const_sub ((sin eta) ^ 2)
  rw [hder.deriv]
  ring

end CantingAndReducedEnergyOfTwo
